import Mathlib

/-!
# Mean-field decay in the recombination A + B → 0

Electrons (A) and holes (B) in a model amorphous semiconductor diffuse and recombine, with no Coulomb forces, traps or generation. Their local densities a and b have the same spatially uniform mean n, averaged over random initial states. It obeys dn/dt = −k⟨ab⟩, where k is the recombination coefficient. The mean-field approximation replaces ⟨ab⟩ by n², giving the rate equation dn/dt = −k·n². The theorems check two solutions of this equation: the mean-field density and its long-time form.

In the theorems, ts is the time t, ks is the recombination coefficient k, and ns is the initial mean density n₀ of each species. All three are positive, and derivatives are taken with respect to ts.
-/

open Real

namespace MeanFieldDecayInTheRecombination

/-- The mean-field density n = ns/(1 + ks·ns·ts) satisfies the rate equation dn/d(ts) = −ks·n² at every positive time ts. -/
theorem mean_field_density_solves_rate_equation (ts ks ns : ℝ) (hts : 0 < ts) (hks : 0 < ks) (hns : 0 < ns) :
    deriv (fun ts ↦ ns / (1 + ks * ns * ts)) ts = (-ks) * (ns / (1 + ks * ns * ts)) ^ 2 := by
  have hder : HasDerivAt (fun ts ↦ ns / (1 + ks * ns * ts)) _ ts :=
    (hasDerivAt_const _ ns).fun_div (((hasDerivAt_id' _).const_mul (ks * ns)).const_add 1) (by positivity)
  rw [hder.deriv]
  field_simp
  ring

/-- The inverse-time decay n = 1/(ks·ts) satisfies the rate equation dn/d(ts) = −ks·n² at every positive time ts. -/
theorem inverse_time_decay_solves_rate_equation (ts ks : ℝ) (hts : 0 < ts) (hks : 0 < ks) :
    deriv (fun ts ↦ 1 / (ks * ts)) ts = (-ks) * (1 / (ks * ts)) ^ 2 := by
  have hder : HasDerivAt (fun ts ↦ 1 / (ks * ts)) _ ts :=
    (hasDerivAt_const _ 1).fun_div ((hasDerivAt_id' _).const_mul ks) (by positivity)
  rw [hder.deriv]
  ring

end MeanFieldDecayInTheRecombination
